import Mathlib

/-!
# Angular momentum algebra for vector operators: the selection-rule coefficient and the P and R branch weights

Angular momenta are in units of ħ. The symbols j and jp are the initial and final angular momentum quantum numbers, treated as positive reals. J² has eigenvalues X = j(j+1) and X′ = jp(jp+1).

A vector operator V obeys Dirac's identity [J²,[J²,V]] = 2(J²V + VJ²) − 4J(J·V). Between angular momentum eigenstates, collecting the first three terms gives the matrix element of V the coefficient (X′−X)² − 2(X′+X), which governs the selection rule for j.

For a rotating diatomic molecule with unit axis vector n, the weights w₊ (R branch, jp = j+1) and w₋ (P branch, jp = j−1) are the squared moduli of the matrix elements of n, summed over components and final sublevels. They obey w₊ + w₋ = 1 and the commutator sum rule 2(j+1)w₊ − 2j·w₋ = 2. These operator results are premises; the theorems verify algebraic steps.
-/

open Real

namespace AngularMomentumAlgebraForVectorOperators

/-- For positive j and jp, the coefficient (X′−X)² − 2(X′+X), with X = j(j+1) and X′ = jp(jp+1), equals ((jp−j)² − 1)((jp+j+1)² − 1). -/
theorem double_commutator_coefficient_factorises (j jp : ℝ) (hj : 0 < j) (hjp : 0 < jp) :
    (jp * (jp + 1) - j * (j + 1)) ^ 2 - 2 * (jp * (jp + 1) + j * (j + 1)) = ((jp - j) ^ 2 - 1) * ((jp + j + 1) ^ 2 - 1) := by
  ring

/-- For j > 0, the R and P branch weights w₊ = (j+1)/(2j+1) and w₋ = j/(2j+1) satisfy 2(j+1)w₊ − 2j·w₋ = 2. -/
theorem branch_weights_satisfy_commutator_sum_rule (j : ℝ) (hj : 0 < j) :
    2 * (j + 1) * (j + 1) / (2 * j + 1) - 2 * j * j / (2 * j + 1) = 2 := by
  field_simp
  ring

end AngularMomentumAlgebraForVectorOperators
